import Mathlib

/-!
# Solute activity and reference states in a binary liquid

A binary liquid contains n1 moles of solvent and n2 moles of solute, with molar masses M1 and M2. The solute content is given as mole fraction y (xw when computed from mass percent w) or as molality b, in moles per mass of solvent. The Raoultian activity refers to the pure liquid solute, and γ∞ is the solute's activity coefficient at infinite dilution. The liquid is a regular solution with excess Gibbs energy Om·n1·n2/(n1 + n2), Om > 0, and t is the gas constant times temperature. Some theorems use these letters differently. In the two on transfer to the 1 mass percent state, th is temperature, Rs the gas constant, and ln γ∞ (also lng) is assumed to be Om/(Rs·th) + t with constants Om and t. In the one on the logarithm of activity, Om is ln γ∞ itself.
-/

open Real

namespace SoluteActivityAndReferenceStatesIn

/-- The derivative of the regular solution's Gibbs energy of mixing with respect to the amount of solute, at fixed amount of solvent, is RT times the logarithm of the solute's mole fraction plus Om times the square of the solvent's mole fraction. -/
theorem deriv_mixing_gibbs_energy_wrt_solute_amount (n1 n2 t Om : ℝ) (hn1 : 0 < n1) (hn2 : 0 < n2) (ht : 0 < t) (hOm : 0 < Om) :
    deriv (fun n2 ↦ t * (n1 * log (n1 / (n1 + n2)) + n2 * log (n2 / (n1 + n2))) + Om * n1 * n2 / (n1 + n2)) n2 = t * log (n2 / (n1 + n2)) + Om * (n1 / (n1 + n2)) ^ 2 := by
  have hder : HasDerivAt (fun n2 ↦ t * (n1 * log (n1 / (n1 + n2)) + n2 * log (n2 / (n1 + n2))) + Om * n1 * n2 / (n1 + n2)) _ n2 :=
    ((((((hasDerivAt_const _ n1).fun_div ((hasDerivAt_id' _).const_add n1) (by positivity)).log (by positivity)).const_mul n1).fun_add ((hasDerivAt_id' _).fun_mul (((hasDerivAt_id' _).fun_div ((hasDerivAt_id' _).const_add n1) (by positivity)).log (by positivity)))).const_mul t).fun_add (((hasDerivAt_id' _).const_mul (Om * n1)).fun_div ((hasDerivAt_id' _).const_add n1) (by positivity))
  rw [hder.deriv]
  field_simp
  ring

/-- The mole fraction of solute, written as a ratio of amounts at mass percent w, equals w·M1/(100·M2 + w·(M1 − M2)). -/
theorem mole_fraction_from_mass_percent (w M1 M2 xw : ℝ) (hw : 0 < w) (hM1 : 0 < M1) (hM2 : 0 < M2)
    (hne : 100 * M2 + w * (M1 - M2) ≠ 0) (hne1 : w / M2 + (100 - w) / M1 ≠ 0)
    (exw : xw = w * M1 / (100 * M2 + w * (M1 - M2))) :
    w / M2 / (w / M2 + (100 - w) / M1) = xw := by
  subst exw
  field_simp
  ring

/-- With the molality b = n2/(n1·M1), the expression M1·b/(1 + M1·b) equals the mole fraction of solute. -/
theorem mole_fraction_from_molality (n1 n2 M1 : ℝ) (hn1 : 0 < n1) (hn2 : 0 < n2) (hM1 : 0 < M1) :
    M1 * (n2 / (n1 * M1)) / (1 + M1 * (n2 / (n1 * M1))) = n2 / (n1 + n2) := by
  field_simp

/-- In the regular solution, the derivative of the solute's Raoultian activity with respect to its mole fraction, taken at zero mole fraction, is γ∞ = exp(Om/t). -/
theorem raoultian_activity_initial_slope_in_mole_fraction (t Om : ℝ) (ht : 0 < t) (hOm : 0 < Om) :
    deriv (fun y ↦ y * exp (Om * (1 - y) ^ 2 / t)) 0 = exp (Om / t) := by
  have hder : HasDerivAt (fun y ↦ y * exp (Om * (1 - y) ^ 2 / t)) _ 0 :=
    (hasDerivAt_id' _).fun_mul (((((hasDerivAt_id' _).const_sub 1).fun_pow 2).const_mul Om).div_const t).exp
  rw [hder.deriv]
  ring

/-- In the regular solution, the derivative of the solute's Raoultian activity with respect to molality, taken at zero molality, is γ∞ times the solvent's molar mass, with γ∞ = exp(Om/t). -/
theorem raoultian_activity_initial_slope_in_molality (t Om M1 : ℝ) (ht : 0 < t) (hOm : 0 < Om) (hM1 : 0 < M1) (hne : 1 + M1 * 0 ≠ 0) :
    deriv (fun b ↦ M1 * b / (1 + M1 * b) * exp (Om * (1 - M1 * b / (1 + M1 * b)) ^ 2 / t)) 0 = exp (Om / t) * M1 := by
  have hder : HasDerivAt (fun b ↦ M1 * b / (1 + M1 * b) * exp (Om * (1 - M1 * b / (1 + M1 * b)) ^ 2 / t)) _ 0 :=
    (((hasDerivAt_id' _).const_mul M1).fun_div (((hasDerivAt_id' _).const_mul M1).const_add 1) (by positivity)).fun_mul (((((((hasDerivAt_id' _).const_mul M1).fun_div (((hasDerivAt_id' _).const_mul M1).const_add 1) (by positivity)).const_sub 1).fun_pow 2).const_mul Om).div_const t).exp
  rw [hder.deriv]
  ring

/-- For transfer of solute from the pure liquid to the 1 mass percent reference state, the Gibbs–Helmholtz expression −T²·d(ΔG/T)/dT equals −RT² times the temperature derivative of ln γ∞. -/
theorem transfer_enthalpy_to_mass_percent_state (t Om M1 M2 th Rs : ℝ) (ht : 0 < t) (hOm : 0 < Om) (hM1 : 0 < M1) (hM2 : 0 < M2)
    (hth : 0 < th) (hRs : 0 < Rs) :
    (-th ^ 2) * deriv (fun th ↦ Rs * th * (Om / (Rs * th) + t + log (M1 / (100 * M2))) / th) th = (-Rs) * th ^ 2 * deriv (fun th ↦ Om / (Rs * th) + t) th := by
  have hder1 : HasDerivAt (fun th ↦ Rs * th * (Om / (Rs * th) + t + log (M1 / (100 * M2))) / th) _ th :=
    (((hasDerivAt_id' _).const_mul Rs).fun_mul ((((hasDerivAt_const _ Om).fun_div ((hasDerivAt_id' _).const_mul Rs) (by positivity)).add_const t).add_const (log (M1 / (100 * M2))))).fun_div (hasDerivAt_id' _) (by positivity)
  have hder2 : HasDerivAt (fun th ↦ Om / (Rs * th) + t) _ th :=
    ((hasDerivAt_const _ Om).fun_div ((hasDerivAt_id' _).const_mul Rs) (by positivity)).add_const t
  rw [hder1.deriv, hder2.deriv]
  field_simp
  ring

/-- For the same transfer, the negative temperature derivative of the Gibbs energy equals −R·ln γ∞ − RT·d(ln γ∞)/dT − R·ln(M1/(100·M2)). -/
theorem transfer_entropy_to_mass_percent_state (t Om M1 M2 th Rs lng : ℝ) (ht : 0 < t) (hOm : 0 < Om) (hM1 : 0 < M1) (hM2 : 0 < M2)
    (hth : 0 < th) (hRs : 0 < Rs) (elng : lng = Om / (Rs * th) + t) :
    -deriv (fun th ↦ Rs * th * (Om / (Rs * th) + t + log (M1 / (100 * M2)))) th = (-Rs) * lng - Rs * th * deriv (fun th ↦ Om / (Rs * th) + t) th - Rs * log (M1 / (100 * M2)) := by
  subst elng
  have hder1 : HasDerivAt (fun th ↦ Rs * th * (Om / (Rs * th) + t + log (M1 / (100 * M2)))) _ th :=
    ((hasDerivAt_id' _).const_mul Rs).fun_mul ((((hasDerivAt_const _ Om).fun_div ((hasDerivAt_id' _).const_mul Rs) (by positivity)).add_const t).add_const (log (M1 / (100 * M2))))
  have hder2 : HasDerivAt (fun th ↦ Om / (Rs * th) + t) _ th :=
    ((hasDerivAt_const _ Om).fun_div ((hasDerivAt_id' _).const_mul Rs) (by positivity)).add_const t
  rw [hder1.deriv, hder2.deriv]
  ring

/-- In the regular solution, the derivative of the logarithm of the solute's Raoultian activity with respect to its mole fraction y is 1/y − 2·(1 − y)·ln γ∞. -/
theorem deriv_log_raoultian_activity_wrt_mole_fraction (Om y : ℝ) (hOm : 0 < Om) (hy : 0 < y) :
    deriv (fun y ↦ log y + Om * (1 - y) ^ 2) y = 1 / y - 2 * (1 - y) * Om := by
  have hder : HasDerivAt (fun y ↦ log y + Om * (1 - y) ^ 2) _ y :=
    ((hasDerivAt_id' _).log (by positivity)).fun_add ((((hasDerivAt_id' _).const_sub 1).fun_pow 2).const_mul Om)
  rw [hder.deriv]
  ring

end SoluteActivityAndReferenceStatesIn
